import Mathlib

/-!
# Two identities for the upwind update of etch arrival times

An isotropic etch front moves at a position-dependent rate F > 0, so its arrival time T obeys |∇T| = 1/F. On a square grid of spacing h, tau = h/F is the time to etch one spacing at a node's own rate. Tv is the node's arrival time; ta and tb are the earliest fixed times among its horizontal and vertical neighbours, respectively. When both contribute, the upwind equation is (Tv − ta)² + (Tv − tb)² = tau², with larger root (ta + tb + √(2·tau² − (ta − tb)²))/2. This two-neighbour formula is used when |ta − tb| < tau.

In the second theorem, ta is the earlier of the two neighbour times and ta + w·tau the later, so w is their difference divided by tau. Tsym is the value of the two-neighbour formula for these times. The quantities ta, tb, Tv, tau and w are positive.
-/

open Real

namespace TwoIdentitiesForTheUpwindUpdate

/-- The left side of the two-neighbour upwind equation, (Tv − ta)² + (Tv − tb)², equals half the sum of (2·Tv − ta − tb)² and the squared difference of the neighbour times, (ta − tb)². -/
theorem upwind_sum_of_squares_completed_square (ta tb Tv : ℝ) (hta : 0 < ta) (htb : 0 < tb) (hTv : 0 < Tv) :
    (Tv - ta) ^ 2 + (Tv - tb) ^ 2 = ((2 * Tv - ta - tb) ^ 2 + (ta - tb) ^ 2) / 2 := by
  ring

/-- For neighbour times ta and ta + w·tau, the value Tsym of the two-neighbour formula minus the later time equals (√(2·tau² − (w·tau)²) − w·tau)/2. -/
theorem two_neighbour_update_minus_later_time (ta tau w Tsym : ℝ) (hta : 0 < ta) (htau : 0 < tau) (hw : 0 < w)
    (eTsym : Tsym = (ta + (ta + w * tau) + √(2 * tau ^ 2 - (w * tau) ^ 2)) / 2) :
    Tsym - (ta + w * tau) = (√(2 * tau ^ 2 - (w * tau) ^ 2) - w * tau) / 2 := by
  subst eTsym
  ring

end TwoIdentitiesForTheUpwindUpdate
